import Mathlib

/-!
# Brick-layer model of a polycrystal with thin grain boundaries

Cubic conducting grains are separated by thin boundary layers; x is boundary thickness divided by grain edge. The field lies along a cube edge, and current runs in straight parallel paths. A column crosses grain and boundary; side walls are all boundary material.

Index 1 means grain, 2 boundary. k1, k2 are current density divided by field, taken real here; s1, s2 are conductivities and e1, e2 relative permittivities, all independent of frequency.

Without the walls, and with 1 + x replaced by 1, the sample is two parallel RC elements in series, with resistances r1, r2 and capacitances c1, c2. CsS and CinfS are its low- and high-frequency capacitances. cc = c1/c2 = x·e1/e2 and rr = r1/r2 = s2/(x·s1). epsM is the low-frequency relative permittivity, tauM the relaxation time divided by the vacuum permittivity ε₀.
-/

open Real

namespace BrickLayerModelOfAPolycrystal

/-- The current through the side walls divided by the current through the column equals x(2 + x)/(1 + x) · (k2/k1 + x), for real positive k1 and k2. -/
theorem wall_to_column_current_ratio (x k1 k2 : ℝ) (hx : 0 < x) (hk1 : 0 < k1) (hk2 : 0 < k2) :
    (1 - 1 / (1 + x) ^ 2) * k2 * (1 + x) * (1 / k1 + x / k2) = x * (2 + x) / (1 + x) * (k2 / k1 + x) := by
  field_simp
  ring

/-- The low-frequency capacitance minus the high-frequency capacitance equals the squared difference of the two RC time constants, divided by (r1 + r2)²(c1 + c2). -/
theorem capacitance_step_eq_square_form (r1 r2 c1 c2 CinfS CsS : ℝ) (hr1 : 0 < r1) (hr2 : 0 < r2) (hc1 : 0 < c1) (hc2 : 0 < c2)
    (eCinfS : CinfS = c1 * c2 / (c1 + c2))
    (eCsS : CsS = (r1 ^ 2 * c1 + r2 ^ 2 * c2) / (r1 + r2) ^ 2) :
    CsS - CinfS = (r1 * c1 - r2 * c2) ^ 2 / ((r1 + r2) ^ 2 * (c1 + c2)) := by
  subst eCsS eCinfS
  field_simp
  ring

/-- Inserting the resistances and capacitances of the grain and boundary layers into the low-frequency capacitance formula gives the relative permittivity (e2/x)(1 + rr²·cc)/(1 + rr)². -/
theorem low_frequency_permittivity_from_layers (x s1 s2 e1 e2 cc rr epsM : ℝ) (hx : 0 < x) (hs1 : 0 < s1) (hs2 : 0 < s2) (he1 : 0 < e1)
    (he2 : 0 < e2) (ecc : cc = x * e1 / e2) (err : rr = s2 / (x * s1))
    (eepsM : epsM = e2 / x * (1 + rr ^ 2 * cc) / (1 + rr) ^ 2) :
    ((1 / s1) ^ 2 * e1 + (x / s2) ^ 2 * (e2 / x)) / (1 / s1 + x / s2) ^ 2 = epsM := by
  subst eepsM err ecc
  field_simp
  ring

/-- The parallel combination of the grain and boundary resistances times the sum of their capacitances gives the relaxation time, divided by ε₀, as e2/(x·s1) · (1 + cc)/(1 + rr). -/
theorem relaxation_time_from_layers (x s1 s2 e1 e2 cc rr tauM : ℝ) (hx : 0 < x) (hs1 : 0 < s1) (hs2 : 0 < s2) (he1 : 0 < e1)
    (he2 : 0 < e2) (ecc : cc = x * e1 / e2) (err : rr = s2 / (x * s1))
    (etauM : tauM = e2 / (x * s1) * (1 + cc) / (1 + rr)) :
    1 / s1 * (x / s2) * (e1 + e2 / x) / (1 / s1 + x / s2) = tauM := by
  subst etauM err ecc
  field_simp
  ring

/-- The series combination of the grain and boundary capacitances gives the high-frequency relative permittivity e1/(1 + cc). -/
theorem high_frequency_permittivity_from_layers (x e1 e2 cc : ℝ) (hx : 0 < x) (he1 : 0 < e1) (he2 : 0 < e2) (ecc : cc = x * e1 / e2) :
    e1 * (e2 / x) / (e1 + e2 / x) = e1 / (1 + cc) := by
  subst ecc
  field_simp
  ring

/-- When the boundary conductivity is x times the grain conductivity, so that both resistances are equal, the low-frequency relative permittivity is (1 + cc)·e2/(4x). -/
theorem low_frequency_permittivity_at_equal_resistances (x s1 e1 e2 cc : ℝ) (hx : 0 < x) (hs1 : 0 < s1) (he1 : 0 < e1) (he2 : 0 < e2)
    (ecc : cc = x * e1 / e2) :
    e2 / x * (1 + (x * s1 / (x * s1)) ^ 2 * (x * e1 / e2)) / (1 + x * s1 / (x * s1)) ^ 2 = (1 + cc) * e2 / (4 * x) := by
  subst ecc
  field_simp
  ring

end BrickLayerModelOfAPolycrystal
